import Mathlib

/-!
# Step dependence of the error bounds in finite-difference force checks

A force on a nucleus, −E′(x₀), is compared with a difference quotient of energies. E is three times continuously differentiable near x₀, each computed energy has an error of at most en, and the quotients are formed without further error. For a step s, the central estimate has the error bound Mq·s²/6 + en/s, where Mq is the maximum of |E‴| on an interval around x₀ containing the displaced points. The forward estimate has the bound Mq·s/2 + 2·en/s, where Mq is instead the maximum of |E″| there. The symbol u is the step divided by the optimal step, which is (3·en/Mq)^(1/3) for the central bound and 2√(en/Mq) for the forward bound. Divided by their values at u = 1, the bounds become (u² + 2/u)/3 and (u + 1/u)/2, respectively. All of s, en, Mq and u are positive.
-/

open Real

namespace StepDependenceOfTheErrorBounds

/-- For the cubic energy curve Mq·(x − x₀)³/6, the central difference quotient at x₀ with step s equals Mq·s²/6, the truncation term of the central bound. -/
theorem central_difference_of_cubic (s Mq : ℝ) (hs : 0 < s) (hMq : 0 < Mq) :
    (Mq * s ^ 3 / 6 - Mq * (-s) ^ 3 / 6) / (2 * s) = Mq * s ^ 2 / 6 := by
  field_simp
  ring

/-- The derivative of the central error bound Mq·s²/6 + en/s with respect to the step s is Mq·s/3 − en/s². -/
theorem central_bound_derivative_in_step (s en Mq : ℝ) (hs : 0 < s) (hen : 0 < en) (hMq : 0 < Mq) :
    deriv (fun s ↦ Mq * s ^ 2 / 6 + en / s) s = Mq * s / 3 - en / s ^ 2 := by
  have hder : HasDerivAt (fun s ↦ Mq * s ^ 2 / 6 + en / s) _ s :=
    ((((hasDerivAt_id' _).fun_pow 2).const_mul Mq).div_const 6).fun_add ((hasDerivAt_const _ en).fun_div (hasDerivAt_id' _) (by positivity))
  rw [hder.deriv]
  ring

/-- For every positive step ratio u, the normalized central bound (u² + 2/u)/3 equals 1 plus the excess (u − 1)²(u + 2)/(3u). -/
theorem normalized_central_bound_eq_one_add_excess (u : ℝ) (hu : 0 < u) :
    (u ^ 2 + 2 / u) / 3 = 1 + (u - 1) ^ 2 * (u + 2) / (3 * u) := by
  field_simp
  ring

/-- The derivative of the forward error bound Mq·s/2 + 2·en/s with respect to the step s is Mq/2 − 2·en/s². -/
theorem forward_bound_derivative_in_step (s en Mq : ℝ) (hs : 0 < s) (hen : 0 < en) (hMq : 0 < Mq) :
    deriv (fun s ↦ Mq * s / 2 + 2 * en / s) s = Mq / 2 - 2 * en / s ^ 2 := by
  have hder : HasDerivAt (fun s ↦ Mq * s / 2 + 2 * en / s) _ s :=
    (((hasDerivAt_id' _).const_mul Mq).div_const 2).fun_add ((hasDerivAt_const _ (2 * en)).fun_div (hasDerivAt_id' _) (by positivity))
  rw [hder.deriv]
  ring

/-- For every positive step ratio u, the normalized forward bound (u + 1/u)/2 equals 1 plus the excess (u − 1)²/(2u). -/
theorem normalized_forward_bound_eq_one_add_excess (u : ℝ) (hu : 0 < u) :
    (u + 1 / u) / 2 = 1 + (u - 1) ^ 2 / (2 * u) := by
  field_simp
  ring

end StepDependenceOfTheErrorBounds
